import Mathlib

/-!
# Two-function model of a framed surface-acoustic-wave transducer: the secular equation

In a lossless scalar model of a surface-acoustic-wave transducer, the amplitude u(x) along the fingers obeys −(a u′)′ + V u = ε u. Here ε = ω² − ω_a², with ω the angular frequency and ω_a the cutoff of the active region |x| ≤ L. There a = a_a > 0 and V = 0; V is negative in the slow frame and positive outside.

Even modes are approximated by combining φ, equal to 1 in the active region and decaying outside, with χ = 1 − x²/L², taken as zero beyond L. With integrals over x ≥ 0, the dimensionless symbols are:

t = εL²/a_a, the eigenvalue;
g = (L/a_a) ∫ (aφ′² + Vφ²) dx, the edge stiffness;
ns = (1/L) ∫ φ² dx, the norm.

The Rayleigh–Ritz determinant, multiplied by 45/4, is taken as given: the secular polynomial (g − ns·t)(15 − 6t) − 5t².
-/

open Real

namespace TwoFunctionModelOfAFramed

/-- For positive norm ns, the secular polynomial of the two-function model equals (6·ns − 5)t² − (15·ns + 6g)t + 15g. -/
theorem secular_polynomial_expanded_in_eigenvalue (ns t g : ℝ) (hns : 0 < ns) :
    (g - ns * t) * (15 - 6 * t) - 5 * t ^ 2 = (6 * ns - 5) * t ^ 2 - (15 * ns + 6 * g) * t + 15 * g := by
  ring

/-- For positive norm ns and 15 − 6t ≠ 0, the secular polynomial divided by 15 − 6t equals the edge term g − (ns − 1)t minus the active-region term t(15 − t)/(15 − 6t). -/
theorem secular_polynomial_quotient_splits_into_edge_and_active_terms (ns t g : ℝ) (hns : 0 < ns) (hne : 15 - 6 * t ≠ 0) :
    ((g - ns * t) * (15 - 6 * t) - 5 * t ^ 2) / (15 - 6 * t) = g - (ns - 1) * t - t * (15 - t) / (15 - 6 * t) := by
  grind

end TwoFunctionModelOfAFramed
